import Mathlib

/-!
# Resonance width and energy interval in a Rydberg series

An electron moves outside an ion of net charge z > 0, in atomic units. One closed channel with threshold I is coupled to open channels through an energy-independent reaction matrix. The effective quantum number ν is defined by E = I − z²/(2ν²). The scattering matrix has poles at ν = n − μ − iβ, where n is an integer and μ + iβ is the complex quantum defect. Writing the energy of a pole as Eₙ − iΓₙ/2 gives the width Γₙ = 2βz²νₙ/(νₙ² + β²)², with νₙ = n − μ; this expression is taken as given. In the theorems, z is the ion's charge and b is β > 0. The positive real nu is νₙ in the first theorem and the variable ν in the second.
-/

open Real

namespace ResonanceWidthAndEnergyIntervalIn

/-- For positive nu, b and z, the width 2·b·z²·nu/(nu² + b²)² equals the leading form 2·b·z²/nu³ divided by (1 + b²/nu²)². -/
theorem width_eq_leading_width_div_correction_factor (nu b z : ℝ) (hnu : 0 < nu) (hb : 0 < b) (hz : 0 < z) :
    2 * b * z ^ 2 * nu / (nu ^ 2 + b ^ 2) ^ 2 = 2 * b * z ^ 2 / nu ^ 3 / (1 + b ^ 2 / nu ^ 2) ^ 2 := by
  field_simp

/-- For positive nu and z, the energy measured from the closed-channel threshold, −z²/(2·nu²), has the derivative z²/nu³ with respect to the effective quantum number nu. -/
theorem deriv_rydberg_energy_wrt_effective_quantum_number (nu z : ℝ) (hnu : 0 < nu) (hz : 0 < z) :
    deriv (fun nu ↦ (-z ^ 2) / (2 * nu ^ 2)) nu = z ^ 2 / nu ^ 3 := by
  have hder : HasDerivAt (fun nu ↦ (-z ^ 2) / (2 * nu ^ 2)) _ nu :=
    (hasDerivAt_const _ (-z ^ 2)).fun_div (((hasDerivAt_id' _).fun_pow 2).const_mul 2) (by positivity)
  rw [hder.deriv]
  field_simp
  ring

end ResonanceWidthAndEnergyIntervalIn
